import Mathlib

/-!
# Two-site model of phosphorus uptake in a growing Si–Ge film: derivatives of flux and coverage

A model Si–Ge surface consists of identical cells of area a, each with two non-interacting sites A and B. Each site is empty or holds one phosphorus species, in adsorption equilibrium with phosphine at pressure p. The variable x = Kp, with K the adsorption constant, is the weight of an occupied site relative to an empty one, so the coverage is θ = x/(1+x).

While B is empty, growth events occur at a pressure-independent rate k, each adding a layer of thickness d. If A is occupied during an event, its phosphorus is built in with probability s; phosphorus enters the film in no other way. The phosphorus concentration in the film is then C = (s/(ad))·x/(1+x), and the incorporated flux (atoms per area and time) is J = (sk/a)·x/(1+x)². Both theorems give derivatives with respect to x.
-/

open Real

namespace TwoSiteModelOfPhosphorusUptake

/-- For x > 0, the derivative with respect to x of x/(1+x)², the incorporated phosphorus flux in units of sk/a, is (1−x)/(1+x)³. -/
theorem deriv_scaled_phosphorus_flux (x : ℝ) (hx : 0 < x) :
    deriv (fun x ↦ x / (1 + x) ^ 2) x = (1 - x) / (1 + x) ^ 3 := by
  have hder : HasDerivAt (fun x ↦ x / (1 + x) ^ 2) _ x :=
    (hasDerivAt_id' _).fun_div (((hasDerivAt_id' _).const_add 1).fun_pow 2) (by positivity)
  rw [hder.deriv]
  field_simp
  ring

/-- For x > 0, the derivative with respect to x of the coverage x/(1+x), which is also the phosphorus concentration in units of s/(ad), is 1/(1+x)². -/
theorem deriv_phosphorus_coverage (x : ℝ) (hx : 0 < x) :
    deriv (fun x ↦ x / (1 + x)) x = 1 / (1 + x) ^ 2 := by
  have hder : HasDerivAt (fun x ↦ x / (1 + x)) _ x :=
    (hasDerivAt_id' _).fun_div ((hasDerivAt_id' _).const_add 1) (by positivity)
  rw [hder.deriv]
  ring

end TwoSiteModelOfPhosphorusUptake
